import Mathlib

/-!
# Hartree–Fock energies of the Hubbard dimer and the Coulson–Fischer point

Two electrons occupy two identical sites (Hubbard dimer) with hopping energy t > 0 and on-site repulsion U > 0. The following expressions are premises. A Hartree–Fock determinant with site spin polarisations ±m and orbital overlap s = √(1−m²) has energy −2ts + Us²/2. Restricted theory sets m = 0. For U > 2t, beyond the Coulson–Fischer point, the unrestricted minimum lies at s = 2t/U. Projection onto even parity gives the energy (Us²−4ts)/(1+s²).

Equivalently, mixing the antibonding orbital u with weight w into the bonding orbital g, with opposite signs for the two spins, gives m² = 4w(1−w) and energy 2h_g + J_gg + 2λw + Bw², where λ = h_u−h_g−J_gg+J_gu−2X and B = J_gg+J_uu−2J_gu+4X. The one-electron energies are h_g = −t and h_u = t; the Coulomb integrals J and exchange integral X all equal U/2.
-/

open Real

namespace HartreeFockEnergiesOfTheHubbard

/-- At zero spin polarisation, m = 0, the determinant energy −2t√(1−m²) + U(1−m²)/2 equals −2t + U/2. -/
theorem restricted_hartree_fock_energy (t U : ℝ) (ht : 0 < t) (hU : 0 < U) :
    (-2) * t * √(1 - 0 ^ 2) + U * (1 - 0 ^ 2) / 2 = (-2) * t + U / 2 := by
  ring

/-- At s = 2t/U, the orbital overlap of the unrestricted solution when U > 2t, the energy expression −2ts + Us²/2 equals −2t²/U. -/
theorem energy_at_unrestricted_overlap (t U : ℝ) (ht : 0 < t) (hU : 0 < U) :
    (-2) * t * (2 * t / U) + U * (2 * t / U) ^ 2 / 2 = (-2) * t ^ 2 / U := by
  field_simp
  ring

/-- At s = 2t/U, the parity-projected energy expression (Us² − 4ts)/(1 + s²) equals −4t²U/(U² + 4t²). -/
theorem projected_energy_at_unrestricted_overlap (t U : ℝ) (ht : 0 < t) (hU : 0 < U) :
    (U * (2 * t / U) ^ 2 - 4 * t * (2 * t / U)) / (1 + (2 * t / U) ^ 2) = (-4) * t ^ 2 * U / (U ^ 2 + 4 * t ^ 2) := by
  field_simp
  ring

/-- With the dimer's one-electron energies and two-electron integrals, λ, half the coefficient of the antibonding weight w in the energy, equals 2t − U. -/
theorem dimer_linear_mixing_coefficient (t U : ℝ) (ht : 0 < t) (hU : 0 < U) :
    t - (-t) - U / 2 + U / 2 - 2 * (U / 2) = 2 * t - U := by
  ring

/-- With all Coulomb and exchange integrals equal to U/2, the coefficient B of w² in the energy equals 2U. -/
theorem dimer_quadratic_mixing_coefficient (U : ℝ) (hU : 0 < U) :
    U / 2 + U / 2 - 2 * (U / 2) + 4 * (U / 2) = 2 * U := by
  ring

/-- At w = (U − 2t)/(2U), the antibonding weight of the unrestricted solution when U > 2t, the expression 4w(1 − w) for the squared spin polarisation equals 1 − (2t/U)². -/
theorem squared_polarisation_at_unrestricted_weight (t U : ℝ) (ht : 0 < t) (hU : 0 < U) :
    4 * ((U - 2 * t) / (2 * U)) * (1 - (U - 2 * t) / (2 * U)) = 1 - (2 * t / U) ^ 2 := by
  field_simp
  ring

/-- With λ = 2t − U and B = 2U, the energy expression −2t + U/2 + 2λw + Bw² at w = (U − 2t)/(2U) equals −2t²/U. -/
theorem energy_at_unrestricted_weight (t U : ℝ) (ht : 0 < t) (hU : 0 < U) :
    (-2) * t + U / 2 + 2 * (2 * t - U) * ((U - 2 * t) / (2 * U)) + 2 * U * ((U - 2 * t) / (2 * U)) ^ 2 = (-2) * t ^ 2 / U := by
  field_simp
  ring

end HartreeFockEnergiesOfTheHubbard
